import Mathlib

/-!
# Energy of a two-electron ion with split 1s exponents

Two nonrelativistic electrons move about a fixed point nucleus of charge number Q (Q = 3 for Li⁺). They are described by one Slater determinant with opposite spins in 1s orbitals proportional to exp(−ar/a₀) and exp(−br/a₀), where a₀ is the Bohr radius and the exponents a and b are positive pure numbers. Energies are in hartrees. An electron with exponent a has kinetic energy a²/2 and nuclear attraction −Qa. Exchange vanishes, leaving the Coulomb repulsion J. Averaging one electron's potential over the other's density gives b − b³/(a+b)² − ab³/(a+b)³ for this repulsion. These integrals are taken as given; the theorems rearrange them algebraically. For split exponents a = z + d and b = z − d, z is their mean, d is half their difference, and Esplit is the total energy: both kinetic energies, both nuclear attractions and J.
-/

open Real

namespace EnergyOfATwoElectronIon

/-- For positive exponents a and b, the repulsion expression b − b³/(a+b)² − ab³/(a+b)³ equals the symmetric form J = ab(a² + 3ab + b²)/(a+b)³. -/
theorem coulomb_repulsion_symmetric_form (a b J : ℝ) (ha : 0 < a) (hb : 0 < b)
    (eJ : J = a * b * (a ^ 2 + 3 * a * b + b ^ 2) / (a + b) ^ 3) :
    b - b ^ 3 / (a + b) ^ 2 - a * b ^ 3 / (a + b) ^ 3 = J := by
  subst eJ
  field_simp
  ring

/-- For positive z, d and Q, the sum of the kinetic, nuclear attraction and repulsion terms with exponents z + d and z − d equals z² − 2(Q − 5/16)z + d²(1 − 3/(4z)) + d⁴/(8z³). -/
theorem split_energy_in_powers_of_splitting (z d Q Esplit : ℝ) (hz : 0 < z) (hd : 0 < d) (hQ : 0 < Q)
    (hne : (z + d + (z - d)) ^ 3 ≠ 0)
    (eEsplit : Esplit = (z + d) ^ 2 / 2 + (z - d) ^ 2 / 2 - Q * (z + d) - Q * (z - d) + (z + d) * (z - d) * ((z + d) ^ 2 + 3 * (z + d) * (z - d) + (z - d) ^ 2) / (z + d + (z - d)) ^ 3) :
    Esplit = z ^ 2 - 2 * (Q - 5 / 16) * z + d ^ 2 * (1 - 3 / (4 * z)) + d ^ 4 / (8 * z ^ 3) := by
  subst eEsplit
  grind

end EnergyOfATwoElectronIon
